import Mathlib

/-!
# Base-emitter voltage and electrothermal stability margin of a ballasted bipolar transistor

A heterojunction bipolar transistor with ballast resistors R_E (emitter) and R_B (base) carries the collector current ii. Its collector law is ii = i0 · exp((V_BE − va)/(b · tj)), with constants i0 (a current) and va (a voltage), junction temperature tj, and b = k/q, Boltzmann's constant over the elementary charge.

The current gain β, the collector supply V_CE and the thermal resistance R_th to the base plate are constant, and the heat is ii · V_CE. The plate temperature is ta, rv = R_th · V_CE, and rx = R_E(1 + 1/β) + R_B/β. In the steady state the junction is at ta + rv · ii.

The stability margin is S = b(ta + rv · ii)/ii + rx − f · rv, where f = b · log(i0/ii) is the fall of V_BE per kelvin at fixed current.
-/

open Real

namespace BaseEmitterVoltageAndElectrothermalStability

/-- At fixed junction temperature, the derivative of the base-emitter voltage with respect to the collector current is the thermal voltage b · tj divided by that current. -/
theorem deriv_base_emitter_voltage_wrt_collector_current (ii i0 tj b va : ℝ) (hii : 0 < ii) (hi0 : 0 < i0) (htj : 0 < tj) (hb : 0 < b)
    (hva : 0 < va) :
    deriv (fun ii ↦ va + b * tj * log (ii / i0)) ii = b * tj / ii := by
  have hder : HasDerivAt (fun ii ↦ va + b * tj * log (ii / i0)) _ ii :=
    ((((hasDerivAt_id' _).div_const i0).log (by positivity)).const_mul (b * tj)).const_add va
  rw [hder.deriv]
  field_simp

/-- With the junction at its steady temperature for each current, the derivative of the stability margin with respect to the collector current is b times the self-heating rv · ii minus the plate temperature, divided by the current squared: b(rv · ii − ta)/ii². -/
theorem deriv_stability_margin_wrt_collector_current (ii i0 b ta rv rx : ℝ) (hii : 0 < ii) (hi0 : 0 < i0) (hb : 0 < b) (hta : 0 < ta)
    (hrv : 0 < rv) (hrx : 0 < rx) :
    deriv (fun ii ↦ b * (ta / ii + rv) + rx - b * rv * log (i0 / ii)) ii = b * (rv * ii - ta) / ii ^ 2 := by
  have hder : HasDerivAt (fun ii ↦ b * (ta / ii + rv) + rx - b * rv * log (i0 / ii)) _ ii :=
    (((((hasDerivAt_const _ ta).fun_div (hasDerivAt_id' _) (by positivity)).add_const rv).const_mul b).add_const rx).fun_sub ((((hasDerivAt_const _ i0).fun_div (hasDerivAt_id' _) (by positivity)).log (by positivity)).const_mul (b * rv))
  rw [hder.deriv]
  field_simp
  ring

end BaseEmitterVoltageAndElectrothermalStability
